import Mathlib

/-!
# Occupation of an Oxide Defect and Its Electron Reservoir

An oxide defect exchanges single electrons with a reservoir of independent electrons in thermal equilibrium at temperature T. The defect is either empty or filled with one additional electron.

For the reservoir, y is the energy of a single-electron state and m the Fermi level, both divided by kT. The state is occupied with probability 1/(1 + exp(y − m)).

For the defect, d0 and d1 are the electronic degeneracies of the empty and the filled state. The trap level divided by kT is eT, and the Fermi level divided by kT is here called mu; both are taken as positive. The trap level is the free energy of the filled defect minus that of the empty one, each without its degeneracy part. The sum d0 + d1 · exp(mu − eT) is the grand partition function of the defect, up to a factor independent of mu.
-/

open Real

namespace OccupationOfAnOxideDefectAnd

/-- The probability that a reservoir state is empty equals its occupation probability times exp(y − m). -/
theorem empty_probability_eq_exp_mul_fermi_function (y m : ℝ) :
    1 - 1 / (1 + exp (y - m)) = exp (y - m) / (1 + exp (y - m)) := by
  field_simp
  ring

/-- The derivative of the logarithm of the defect's grand partition function with respect to mu, which is the mean number of additional electrons, equals 1/(1 + (d0/d1) · exp(eT − mu)). -/
theorem defect_occupancy_from_grand_partition_function (d0 d1 eT mu : ℝ) (hd0 : 0 < d0) (hd1 : 0 < d1) (heT : 0 < eT) (hmu : 0 < mu) :
    deriv (fun mu ↦ log (d0 + d1 * exp (mu - eT))) mu = 1 / (1 + d0 / d1 * exp (eT - mu)) := by
  have hder : HasDerivAt (fun mu ↦ log (d0 + d1 * exp (mu - eT))) _ mu :=
    ((((hasDerivAt_id' _).sub_const eT).exp.const_mul d1).const_add d0).log (by positivity)
  rw [hder.deriv]
  simp only [Real.exp_add, Real.exp_sub, Real.exp_neg]
  field_simp
  ring

end OccupationOfAnOxideDefectAnd
